import Mathlib

/-!
# Displacement current of one electron-hole pair in a planar p-i-n diode

A depleted layer of thickness L, cross-section ar and uniform permittivity ep lies between absorbing equipotential plates at x = 0 and x = L, with constant potential drop uu = φ(0) − φ(L). A pair is created at x = a at time t = 0. With constant speeds vn and vp, the electron (charge −q) is at xe = a − vn·t and the hole (charge +q) at xh = a + vp·t; q is the elementary charge.

The quasi-static fields along x, averaged over the cross-section, follow from Gauss's law with closed side walls and are taken as given, without the static dopant term. The field is uu/L before creation; with both carriers in flight it is eo outside the pair and ei between them. Displacement current, positive along +x, is ep·ar times the field's derivative with respect to t.
-/

open Real

namespace DisplacementCurrentOfOneElectronHole

/-- With both carriers in flight, the field outside the pair, uu/L + q(xh − xe)/(ep·ar·L), gives the displacement current q(vn + vp)/L. -/
theorem displacement_current_both_carriers_in_flight (t L a q ep ar uu vn vp : ℝ) (ht : 0 < t) (hL : 0 < L) (ha : 0 < a) (hq : 0 < q)
    (hep : 0 < ep) (har : 0 < ar) (huu : 0 < uu) (hvn : 0 < vn) (hvp : 0 < vp) :
    ep * ar * deriv (fun t ↦ uu / L + q * (a + vp * t - (a - vn * t)) / (ep * ar * L)) t = q * (vn + vp) / L := by
  have hder : HasDerivAt (fun t ↦ uu / L + q * (a + vp * t - (a - vn * t)) / (ep * ar * L)) _ t :=
    ((((((hasDerivAt_id' _).const_mul vp).const_add a).fun_sub (((hasDerivAt_id' _).const_mul vn).const_sub a)).const_mul q).div_const (ep * ar * L)).const_add (uu / L)
  rw [hder.deriv]
  field_simp
  ring

/-- With only the hole in flight, the field between x = 0 and the hole, uu/L − q(1 − xh/L)/(ep·ar), gives the displacement current q·vp/L. -/
theorem displacement_current_hole_alone (t L a q ep ar uu vp : ℝ) (ht : 0 < t) (hL : 0 < L) (ha : 0 < a) (hq : 0 < q)
    (hep : 0 < ep) (har : 0 < ar) (huu : 0 < uu) (hvp : 0 < vp) :
    ep * ar * deriv (fun t ↦ uu / L - q * (1 - (a + vp * t) / L) / (ep * ar)) t = q * vp / L := by
  have hder : HasDerivAt (fun t ↦ uu / L - q * (1 - (a + vp * t) / L) / (ep * ar)) _ t :=
    (((((((hasDerivAt_id' _).const_mul vp).const_add a).div_const L).const_sub 1).const_mul q).div_const (ep * ar)).const_sub (uu / L)
  rw [hder.deriv]
  field_simp

/-- With only the electron in flight, the field between x = 0 and the electron, uu/L + q(1 − xe/L)/(ep·ar), gives the displacement current q·vn/L. -/
theorem displacement_current_electron_alone (t L a q ep ar uu vn : ℝ) (ht : 0 < t) (hL : 0 < L) (ha : 0 < a) (hq : 0 < q)
    (hep : 0 < ep) (har : 0 < ar) (huu : 0 < uu) (hvn : 0 < vn) :
    ep * ar * deriv (fun t ↦ uu / L + q * (1 - (a - vn * t) / L) / (ep * ar)) t = q * vn / L := by
  have hder : HasDerivAt (fun t ↦ uu / L + q * (1 - (a - vn * t) / L) / (ep * ar)) _ t :=
    (((((((hasDerivAt_id' _).const_mul vn).const_sub a).div_const L).const_sub 1).const_mul q).div_const (ep * ar)).const_add (uu / L)
  rw [hder.deriv]
  field_simp

/-- At a plane that the hole has crossed, with both carriers still in flight, the field has changed from uu/L to ei = eo − q/(ep·ar), where eo = uu/L + q(xh − xe)/(ep·ar·L). The displacement charge ep·ar·(ei − uu/L) plus the hole's charge q equals q(xh − xe)/L. -/
theorem total_charge_through_plane_crossed_by_hole (L q ep ar uu xe xh eo ei : ℝ) (hL : 0 < L) (hq : 0 < q) (hep : 0 < ep) (har : 0 < ar)
    (huu : 0 < uu) (hxe : 0 < xe) (hxh : 0 < xh)
    (eeo : eo = uu / L + q * (xh - xe) / (ep * ar * L)) (eei : ei = eo - q / (ep * ar)) :
    ep * ar * (ei - uu / L) + q = q * (xh - xe) / L := by
  subst eei eeo
  field_simp
  ring

end DisplacementCurrentOfOneElectronHole
